import Mathlib

/-!
# Gaussian Schell-model beam: identities for coherence, free propagation and emittance

A paraxial photon beam of wavenumber k leaves a Gaussian Schell-model source with rms size s, rms divergence sp and coherence length xi. In one transverse direction, the source's cross-spectral density is proportional to exp[−(x₁²+x₂²)/(4s²) − u²/(2xi²)], with separation u = x₁−x₂ and position x = (x₁+x₂)/2. With th the angle to the axis, its Wigner function is proportional to exp[−x²/(2s²) − th²/(2sp²)]. Free propagation over distance z multiplies plane-wave amplitudes by exp(−i·k·z·th²/2), replacing x by x−z·th in the Wigner function; eta is the difference between two angles. Squared emittance is mean square size times mean square divergence minus the squared position–angle moment. In a model storage ring, electrons with rms size s1 and divergence t1 each emit a Gaussian beam of rms size s2 and divergence t2; variances add and the position–angle moment vanishes.
-/

open Real

namespace GaussianSchellModelBeamIdentitiesFor

/-- In terms of the midpoint x and the separation u, the negated exponent of the source's cross-spectral density splits into x²/(2s²) + u²/(2δ²), where 1/δ² = 1/(4s²) + 1/xi². -/
theorem source_exponent_in_midpoint_and_separation (x u s xi : ℝ) (hs : 0 < s) (hxi : 0 < xi) :
    ((x + u / 2) ^ 2 + (x - u / 2) ^ 2) / (4 * s ^ 2) + u ^ 2 / (2 * xi ^ 2) = x ^ 2 / (2 * s ^ 2) + u ^ 2 * (1 / (4 * s ^ 2) + 1 / xi ^ 2) / 2 := by
  ring

/-- The phases that plane waves at the angles th + eta/2 and th − eta/2 acquire over a distance z differ by −k·z·th·eta. -/
theorem propagation_phase_difference_of_plane_waves (th eta k z : ℝ) (hk : 0 < k) (hz : 0 < z) :
    (-k) * z * ((th + eta / 2) ^ 2 - (th - eta / 2) ^ 2) / 2 = (-k) * z * th * eta := by
  ring

/-- With σ(z)² = s² + z²·sp², the negated exponent of the propagated Wigner function is the sum of a Gaussian term in x of rms width σ(z) and a Gaussian term in th of rms width s·sp/σ(z), centred on z·sp²·x/σ(z)². -/
theorem propagated_wigner_exponent_completed_square (x th s sp z : ℝ) (hs : 0 < s) (hsp : 0 < sp) (hz : 0 < z) :
    (x - z * th) ^ 2 / (2 * s ^ 2) + th ^ 2 / (2 * sp ^ 2) = x ^ 2 / (2 * (s ^ 2 + z ^ 2 * sp ^ 2)) + (s ^ 2 + z ^ 2 * sp ^ 2) * (th - z * sp ^ 2 * x / (s ^ 2 + z ^ 2 * sp ^ 2)) ^ 2 / (2 * s ^ 2 * sp ^ 2) := by
  field_simp
  ring

/-- The squared emittance formed from the propagated mean square size s² + z²·sp², the mean square divergence sp² and the position–angle moment z·sp² equals its source value s²·sp². -/
theorem squared_emittance_unchanged_by_propagation (s sp z : ℝ) (hs : 0 < s) (hsp : 0 < sp) (hz : 0 < z) :
    (s ^ 2 + z ^ 2 * sp ^ 2) * sp ^ 2 - (z * sp ^ 2) ^ 2 = s ^ 2 * sp ^ 2 := by
  ring

/-- In the model ring, the squared photon emittance (s1² + s2²)(t1² + t2²) equals the square of the sum of the electron emittance s1·t1 and the emittance s2·t2 of one electron's radiation, plus (s1·t2 − s2·t1)². -/
theorem ring_squared_photon_emittance_as_sum_of_squares (s1 s2 t1 t2 : ℝ) (hs1 : 0 < s1) (hs2 : 0 < s2) (ht1 : 0 < t1) (ht2 : 0 < t2) :
    (s1 ^ 2 + s2 ^ 2) * (t1 ^ 2 + t2 ^ 2) = (s1 * t1 + s2 * t2) ^ 2 + (s1 * t2 - s2 * t1) ^ 2 := by
  ring

end GaussianSchellModelBeamIdentitiesFor
